import Mathlib

/-!
# Temperature slope along a radiating hot wire with clamped ends

A current-heated filament in a hot-wire CVD reactor is held by clamps cooler than the wire. The state is steady, and the temperature is uniform across each cross-section. Thermal conductivity, emissivity and Joule heating per unit volume are constant. The side surface radiates as the fourth power of the absolute temperature; radiation absorbed from the surroundings, heat exchange with the gas and heats of surface reaction are neglected.

T is the local temperature of the wire, and T0 is the temperature at which radiation alone balances the Joule heating. A long wire tends to T0 far from the clamp. For a wire of finite length with two equal clamps and a symmetric profile, u is the local temperature divided by T0, and m is the midpoint temperature divided by T0. Slopes are derivatives of temperature with respect to position along the wire.
-/

open Real

namespace TemperatureSlopeAlongARadiatingHot

/-- The polynomial in T to which the squared temperature slope of a long wire is proportional equals (T0 − T)² times a cubic in T, divided by 5. -/
theorem long_wire_slope_polynomial_factorization (T T0 : ℝ) (hT : 0 < T) (hT0 : 0 < T0) :
    4 * T0 ^ 5 / 5 - T0 ^ 4 * T + T ^ 5 / 5 = (T0 - T) ^ 2 * (4 * T0 ^ 3 + 3 * T0 ^ 2 * T + 2 * T0 * T ^ 2 + T ^ 3) / 5 := by
  ring

/-- The polynomial in u and m to which the squared temperature slope of a finite wire is proportional has the factor m − u, the difference between the midpoint and local temperatures in units of T0. The other factor is 1 − (u⁴ + u³m + u²m² + um³ + m⁴)/5. -/
theorem finite_wire_slope_polynomial_factorization (u m : ℝ) (hu : 0 < u) (hm : 0 < m) :
    (u ^ 5 - m ^ 5) / 5 - (u - m) = (m - u) * (1 - (u ^ 4 + u ^ 3 * m + u ^ 2 * m ^ 2 + u * m ^ 3 + m ^ 4) / 5) := by
  ring

end TemperatureSlopeAlongARadiatingHot
